import Mathlib

/-!
# Ideal Boltzmann gas in a box with hard walls: partition function and wall correction

Np noninteracting particles of mass m obey Boltzmann statistics in a rectangular box with hard walls. The box has edges La, Lb, Lc, volume Vbox and total wall area Abox. Here t is the thermal energy kT, b stands for h/√(2πm), and lam = b/√t is the thermal wavelength. The wall parameters da, db, dc are lam/(2·La), lam/(2·Lb), lam/(2·Lc).

For an edge L much longer than lam, the sum over particle-in-a-box levels is L/lam − 1/2, with an exponentially small remainder dropped. This is taken as given: zbox, the translational partition function of one particle, is defined as the product of these three factors. To first order in the wall parameters, the walls add Np·t·(da + db + dc) to the free energy; this too is taken as given. The theorems are algebraic identities for these quantities.
-/

open Real

namespace IdealBoltzmannGasInABox

/-- The one-particle partition function equals the bulk value Vbox/lam³ times the wall factors (1 − da)(1 − db)(1 − dc), one for each axis. -/
theorem partition_function_eq_bulk_times_wall_factors (b t La Lb Lc Vbox lam da db dc zbox : ℝ) (hb : 0 < b) (ht : 0 < t) (hLa : 0 < La)
    (hLb : 0 < Lb) (hLc : 0 < Lc) (eVbox : Vbox = La * Lb * Lc) (elam : lam = b / √t)
    (eda : da = lam / (2 * La)) (edb : db = lam / (2 * Lb)) (edc : dc = lam / (2 * Lc))
    (ezbox : zbox = (La / lam - 1 / 2) * (Lb / lam - 1 / 2) * (Lc / lam - 1 / 2)) :
    zbox = Vbox / lam ^ 3 * (1 - da) * (1 - db) * (1 - dc) := by
  subst ezbox edc edb eda elam eVbox
  field_simp

/-- The one-particle partition function is the sum of a volume term Vbox/lam³, a surface term −Abox/(4·lam²), an edge term (La + Lb + Lc)/(4·lam) and the constant −1/8. -/
theorem partition_function_eq_volume_surface_edge_constant_terms (b t La Lb Lc Abox Vbox lam zbox : ℝ) (hb : 0 < b) (ht : 0 < t) (hLa : 0 < La)
    (hLb : 0 < Lb) (hLc : 0 < Lc) (eAbox : Abox = 2 * (La * Lb + Lb * Lc + Lc * La))
    (eVbox : Vbox = La * Lb * Lc) (elam : lam = b / √t)
    (ezbox : zbox = (La / lam - 1 / 2) * (Lb / lam - 1 / 2) * (Lc / lam - 1 / 2)) :
    zbox = Vbox / lam ^ 3 - Abox / (4 * lam ^ 2) + (La + Lb + Lc) / (4 * lam) - 1 / 8 := by
  subst ezbox elam eVbox eAbox
  ring

/-- The three wall parameters add up to a quarter of the thermal wavelength times the ratio of wall area to volume. -/
theorem wall_parameters_sum_eq_quarter_wavelength_times_area_over_volume (b t La Lb Lc Abox Vbox lam da db dc : ℝ) (hb : 0 < b) (ht : 0 < t) (hLa : 0 < La)
    (hLb : 0 < Lb) (hLc : 0 < Lc) (eAbox : Abox = 2 * (La * Lb + Lb * Lc + Lc * La))
    (eVbox : Vbox = La * Lb * Lc) (elam : lam = b / √t) (eda : da = lam / (2 * La))
    (edb : db = lam / (2 * Lb)) (edc : dc = lam / (2 * Lc)) :
    da + db + dc = lam * Abox / (4 * Vbox) := by
  subst edc edb eda elam eVbox eAbox
  field_simp
  ring

/-- The first-order wall term of the free energy, Np·t·(da + db + dc), equals the wall area times (Np/Vbox)·t·lam/4, a free energy per unit area set by the mean density, the thermal energy and the thermal wavelength. -/
theorem first_order_wall_free_energy_eq_coefficient_times_area (b t La Lb Lc Np Abox Vbox lam da db dc : ℝ) (hb : 0 < b) (ht : 0 < t) (hLa : 0 < La)
    (hLb : 0 < Lb) (hLc : 0 < Lc) (hNp : 0 < Np)
    (eAbox : Abox = 2 * (La * Lb + Lb * Lc + Lc * La)) (eVbox : Vbox = La * Lb * Lc)
    (elam : lam = b / √t) (eda : da = lam / (2 * La)) (edb : db = lam / (2 * Lb))
    (edc : dc = lam / (2 * Lc)) :
    Np * t * (da + db + dc) = Np / Vbox * t * lam / 4 * Abox := by
  subst edc edb eda elam eVbox eAbox
  field_simp
  ring

end IdealBoltzmannGasInABox
